import Mathlib

/-!
# Sticking probability from the decay length in a lateral channel

A precursor with mean molecular speed vv and diffusion coefficient DD diffuses steadily between parallel walls a distance HH apart. Its density n decays along the channel with decay length ll. Each wall consumes the flux k·n, where k is the surface rate constant.

A model with one inward and one outward stream gives the sticking probability s0sym = 2·HH·DD/(vv·ll²).

A model resolving diffusion across the gap has the mode exp(−x/ll)·cos(y/ll), with x along the channel and y measured from the midplane. Its wall condition requires k = DD·tan(zsym)/ll, where zsym = HH/(2·ll). The gas at the wall is taken as a drifting Maxwellian, so to first order in the drift the arriving flux is n·(vv/4 + k/2). The rate constant including this drift is kdrift, for a sticking probability ss. The resolved model's sticking probability at decay length ll is sRsym.
-/

open Real

namespace StickingProbabilityFromTheDecayLength

/-- The rate constant kdrift = (vv/4)·ss/(1 − ss/2) satisfies the wall balance: the fraction ss of the arriving flux per unit density, vv/4 + kdrift/2, equals kdrift. -/
theorem drift_rate_constant_satisfies_wall_flux_balance (vv ss kdrift : ℝ) (hvv : 0 < vv) (hss : 0 < ss) (hne : 1 - ss / 2 ≠ 0)
    (ekdrift : kdrift = vv / 4 * ss / (1 - ss / 2)) :
    ss * (vv / 4 + kdrift / 2) = kdrift := by
  subst ekdrift
  grind

/-- For the sticking probability sRsym = s0sym/(zsym/tan(zsym) + s0sym/2), the rate constant including drift, (vv/4)·sRsym/(1 − sRsym/2), equals the value DD·tan(zsym)/ll required by the wall condition, provided the denominators are nonzero. -/
theorem resolved_sticking_probability_satisfies_wall_condition (ll HH DD vv s0sym zsym sRsym : ℝ) (hll : 0 < ll) (hHH : 0 < HH) (hDD : 0 < DD)
    (hvv : 0 < vv) (hne : zsym / tan zsym + s0sym / 2 ≠ 0) (hne1 : tan zsym ≠ 0)
    (hne2 : 1 - sRsym / 2 ≠ 0) (es0sym : s0sym = 2 * HH * DD / (vv * ll ^ 2))
    (ezsym : zsym = HH / (2 * ll)) (esRsym : sRsym = s0sym / (zsym / tan zsym + s0sym / 2)) :
    vv / 4 * sRsym / (1 - sRsym / 2) = DD * tan zsym / ll := by
  subst esRsym ezsym es0sym
  grind

/-- The square of zsym, the ratio of half the gap to the decay length, equals s0sym·vv·HH/(8·DD), where s0sym is the two-stream sticking probability. -/
theorem squared_half_gap_ratio_from_two_stream_sticking_probability (ll HH DD vv s0sym zsym : ℝ) (hll : 0 < ll) (hHH : 0 < HH) (hDD : 0 < DD) (hvv : 0 < vv)
    (es0sym : s0sym = 2 * HH * DD / (vv * ll ^ 2)) (ezsym : zsym = HH / (2 * ll)) :
    zsym ^ 2 = s0sym * vv * HH / (8 * DD) := by
  subst ezsym es0sym
  field_simp
  ring

end StickingProbabilityFromTheDecayLength
